import Mathlib

/-!
# Small strains around a spherical void in an incompressible elastic solid

An infinite, incompressible elastic solid holds one empty spherical void and carries a hydrostatic tension far away. The void wall moves outward from its initial radius A to a. Strains are assumed to be small, so products of strains are dropped and the stress law is linear.

Rr is the distance of a material point from the void's centre before loading. The radial displacement of that point is B / Rr², with B = A²(a − A). The radial strain is the derivative of this displacement with respect to Rr, and the hoop strain is the displacement divided by Rr, which is B / Rr³. G is the shear modulus. In the linear stress law, the hoop stress minus the radial stress is 2G times the hoop strain minus the radial strain.
-/

open Real

namespace SmallStrainsAroundASphericalVoid

/-- For the radial displacement B / Rr², the radial strain plus twice the hoop strain is zero. -/
theorem radial_strain_add_two_hoop_strain_eq_zero (B Rr : ℝ) (hB : 0 < B) (hRr : 0 < Rr) :
    deriv (fun Rr ↦ B / Rr ^ 2) Rr + 2 * B / Rr ^ 3 = 0 := by
  have hder : HasDerivAt (fun Rr ↦ B / Rr ^ 2) _ Rr :=
    (hasDerivAt_const _ B).fun_div ((hasDerivAt_id' _).fun_pow 2) (by positivity)
  rw [hder.deriv]
  field_simp
  ring

/-- For the radial displacement B / Rr², the linear stress law gives a difference between hoop and radial stress of 6GB / Rr³. -/
theorem hoop_sub_radial_stress_eq (G B Rr : ℝ) (hG : 0 < G) (hB : 0 < B) (hRr : 0 < Rr) :
    2 * G * (B / Rr ^ 3 - deriv (fun Rr ↦ B / Rr ^ 2) Rr) = 6 * G * B / Rr ^ 3 := by
  have hder : HasDerivAt (fun Rr ↦ B / Rr ^ 2) _ Rr :=
    (hasDerivAt_const _ B).fun_div ((hasDerivAt_id' _).fun_pow 2) (by positivity)
  rw [hder.deriv]
  field_simp
  ring

end SmallStrainsAroundASphericalVoid
